import Mathlib

/-!
# Electric current from a strain-driven atom flux in a silver film

A strain gradient drives atoms along a silver film at uniform temperature, without magnetic field. Here q is the elementary charge, q·z the ionic charge, ji the ion (and atom) flux and je the electron flux, so the current density is j = q(z·ji − je). gi and ge are the derivatives of the ion and electron electrochemical potentials with respect to position x. The force on an atom is fa = −(gi + z·ge), and the field is Ee = ge/q.

Linear laws with Onsager reciprocity are assumed: ji = La(fa + q·Zs·Ee) and j = q·Zs·La·fa + ka·Ee, with La the atomic transport coefficient, Zs the effective charge number and ka the conductivity at fa = 0.

a11 and a12 are the cubic elastic constants C₁₁ and C₁₂. The biaxial moduli are taken as M₀₀₁ = C₁₁ + C₁₂ − 2C₁₂²/C₁₁ and M₁₁₁ = 6C₄₄K/(K + 4C₄₄), where K = C₁₁ + 2C₁₂.
-/

open Real

namespace ElectricCurrentFromAStrainDriven

/-- The dissipation −ji·gi − je·ge of the ion and electron fluxes equals the atom flux times the force −(gi + z·ge) plus the current density q(z·ji − je) times the field ge/q. -/
theorem dissipation_eq_atom_flux_mul_force_add_current_mul_field (q z gi ge ji je : ℝ) (hq : 0 < q) (hz : 0 < z) :
    (-ji) * gi - je * ge = (-ji) * (gi + z * ge) + q * (z * ji - je) * (ge / q) := by
  field_simp
  ring

/-- At zero field, the derivative of half the dissipation, (La·fa² + 2q·Zs·La·fa·Ee + ka·Ee²)/2, with respect to the field Ee equals the effective charge q·Zs times its derivative with respect to the force fa. -/
theorem half_dissipation_field_deriv_eq_effective_charge_mul_force_deriv (q La ka fa Zs : ℝ) (hq : 0 < q) (hLa : 0 < La) (hka : 0 < ka) (hfa : 0 < fa) :
    deriv (fun Ee ↦ (La * fa ^ 2 + 2 * q * Zs * La * fa * Ee + ka * Ee ^ 2) / 2) 0 = q * Zs * deriv (fun fa ↦ (La * fa ^ 2 + 2 * q * Zs * La * fa * 0 + ka * 0 ^ 2) / 2) fa := by
  have hder1 : HasDerivAt (fun Ee ↦ (La * fa ^ 2 + 2 * q * Zs * La * fa * Ee + ka * Ee ^ 2) / 2) _ 0 :=
    ((((hasDerivAt_id' _).const_mul (2 * q * Zs * La * fa)).const_add (La * fa ^ 2)).fun_add (((hasDerivAt_id' _).fun_pow 2).const_mul ka)).div_const 2
  have hder2 : HasDerivAt (fun fa ↦ (La * fa ^ 2 + 2 * q * Zs * La * fa * 0 + ka * 0 ^ 2) / 2) _ fa :=
    (((((hasDerivAt_id' _).fun_pow 2).const_mul La).fun_add (((hasDerivAt_id' _).const_mul (2 * q * Zs * La)).mul_const 0)).add_const (ka * 0 ^ 2)).div_const 2
  rw [hder1.deriv, hder2.deriv]
  ring

/-- If the electron flux is (z − Zs)·ji, the current density equals the effective charge q·Zs times the atom flux ji. -/
theorem current_eq_effective_charge_mul_atom_flux_of_electron_flux (q z ji Zs : ℝ) (hq : 0 < q) (hz : 0 < z) :
    q * (z * ji - (z - Zs) * ji) = q * Zs * ji := by
  ring

/-- For C₄₄ = (C₁₁ − C₁₂)/2, the expressions for the biaxial moduli of a (111) film and a (001) film are equal. -/
theorem biaxial_modulus_111_eq_001_of_elastic_isotropy (a11 a12 : ℝ) (ha11 : 0 < a11) (ha12 : 0 < a12)
    (hne : a11 + 2 * a12 + 4 * ((a11 - a12) / 2) ≠ 0) :
    6 * ((a11 - a12) / 2) * (a11 + 2 * a12) / (a11 + 2 * a12 + 4 * ((a11 - a12) / 2)) = a11 + a12 - 2 * a12 ^ 2 / a11 := by
  grind

end ElectricCurrentFromAStrainDriven
